import Mathlib

/-!
# Kink-gas scaling and magnetisation of the biased Ohmic two-level system

A two-level system with bias ε couples to an Ohmic bath (strength α, cutoff ω_c) at zero temperature; ħ=1. Its imaginary-time spin flips (kinks) form a gas with weight hh/2 per kink. Raising their minimal separation τ, with l=ln(ω_c·τ), removes close pairs, treated to lowest order in hh. In the pair identities, al=α and z=ετ.

For small hh, |α−1| and ετ, d(α−1)/dl=−hh², and k=√((α−1)²−hh²) is conserved. On the localised side, α−1 flows from its initial value x to k, and the magnetisation at vanishing bias is √((1+k)/(1+x)); in its expansion, z is instead a formal parameter multiplying x and k. The integration constant is A=2k/(x−k). The critical line is k=0. A small initial bias ε₀ effectively stops the flow at l=ln(ω_c/ε₀)−γ, with γ Euler's constant.
-/

open Real

namespace KinkGasScalingAndMagnetisationOf

/-- Twice the spin-odd part of the pair weight (hh²/4)·exp(−s·z), for spin s = ±1, equals −hh²·sinh(z)/2, the expression for τ·dε/dl. -/
theorem pair_weight_odd_part_eq_sinh (hh z : ℝ) (hhh : 0 < hh) (hz : 0 < z) :
    2 * (hh ^ 2 / 4) * (exp (-z) - exp z) / 2 = (-hh ^ 2) * sinh z / 2 := by
  simp only [Real.sinh_eq, Real.cosh_eq, Real.tanh_eq_sinh_div_cosh]
  field_simp
  ring

/-- The spin-even part of the pair weight, multiplied by the dipole factor 2·al and the factor −4 from the time integral, and then halved, equals −al·hh²·cosh(z), the expression for dα/dl. -/
theorem pair_dipole_coefficient_eq_cosh (hh al z : ℝ) (hhh : 0 < hh) (hal : 0 < al) (hz : 0 < z) :
    hh ^ 2 / 4 * ((exp (-z) + exp z) / 2) * 2 * al * (-4) / 2 = (-al) * hh ^ 2 * cosh z := by
  simp only [Real.sinh_eq, Real.cosh_eq, Real.tanh_eq_sinh_div_cosh]
  field_simp
  ring

/-- The derivative of √((1+z·k)/(1+z·x)) with respect to z at z = 0 is −(x−k)/2. This is the term of first order in the couplings of the localised magnetisation at vanishing bias. -/
theorem zero_bias_magnetisation_first_order_term (x k : ℝ) (hx : 0 < x) (hk : 0 < k) (hne : 1 + 0 * x ≠ 0) :
    deriv (fun z ↦ √((1 + z * k) / (1 + z * x))) 0 = (-(x - k)) / 2 := by
  have hder : HasDerivAt (fun z ↦ √((1 + z * k) / (1 + z * x))) _ 0 :=
    ((((hasDerivAt_id' _).mul_const k).const_add 1).fun_div (((hasDerivAt_id' _).mul_const x).const_add 1) (by positivity)).sqrt (by positivity)
  rw [hder.deriv]
  norm_num

/-- For positive k, A and l, the running coupling α−1 = k + 2k/((1+A)·exp(2kl) − 1) satisfies the flow equation d(α−1)/dl = k² − (α−1)². -/
theorem localised_coupling_solves_flow_equation (l k A : ℝ) (hl : 0 < l) (hk : 0 < k) (hA : 0 < A)
    (hne : (1 + A) * exp (2 * k * l) - 1 ≠ 0) :
    deriv (fun l ↦ k + 2 * k / ((1 + A) * exp (2 * k * l) - 1)) l = k ^ 2 - (k + 2 * k / ((1 + A) * exp (2 * k * l) - 1)) ^ 2 := by
  have hder : HasDerivAt (fun l ↦ k + 2 * k / ((1 + A) * exp (2 * k * l) - 1)) _ l :=
    ((hasDerivAt_const _ (2 * k)).fun_div ((((hasDerivAt_id' _).const_mul (2 * k)).exp.const_mul (1 + A)).sub_const 1) hne).const_add k
  rw [hder.deriv]
  field_simp
  ring

/-- For positive x and l, the bias correction x/(2(1+x·l)) to the magnetisation on the critical line has derivative −(x/(1+x·l))²/2 with respect to the stopping scale l. -/
theorem critical_magnetisation_correction_derivative (x l : ℝ) (hx : 0 < x) (hl : 0 < l) :
    deriv (fun l ↦ x / (2 * (1 + x * l))) l = (-(x / (1 + x * l)) ^ 2) / 2 := by
  have hder : HasDerivAt (fun l ↦ x / (2 * (1 + x * l))) _ l :=
    (hasDerivAt_const _ x).fun_div ((((hasDerivAt_id' _).const_mul x).const_add 1).const_mul 2) (by positivity)
  rw [hder.deriv]
  field_simp
  ring

end KinkGasScalingAndMagnetisationOf
